import Mathlib

/-!
# Oxygen supply to silicon through a water film

A flat water film lies on silicon, which consumes oxygen dissolved in the water. The height above the silicon is z, and D is the diffusivity of oxygen in the water. The silicon consumes oxygen, per area and time, at k times the concentration at z = 0. The concentration at the top of the film is held at C0.

For a film of fixed thickness h, the steady concentration profile is C0·(1 + k·z/D)/(1 + k·h/D), linear in z.

For a drying film, hi is the initial thickness, v the constant speed at which the thickness falls, t the time and hh = hi − v·t the thickness at that time. The factor k/(D + k·hh) weights the effect of stored oxygen on the flux into the silicon.
-/

open Real

namespace OxygenSupplyToSiliconThroughA

/-- At the top of the film, z = h, the steady concentration profile has the value C0. -/
theorem steady_profile_at_film_top (h D k C0 : ℝ) (hh : 0 < h) (hD : 0 < D) (hk : 0 < k) (hC0 : 0 < C0) :
    C0 * (1 + k * h / D) / (1 + k * h / D) = C0 := by
  field_simp

/-- For the steady profile, the diffusive oxygen flux into the silicon equals the rate per area at which the silicon consumes oxygen. -/
theorem diffusive_flux_eq_consumption_at_silicon (h D k C0 : ℝ) (hh : 0 < h) (hD : 0 < D) (hk : 0 < k) (hC0 : 0 < C0) :
    D * deriv (fun z ↦ C0 * (1 + k * z / D) / (1 + k * h / D)) 0 = k * (C0 * (1 + k * 0 / D) / (1 + k * h / D)) := by
  have hder : HasDerivAt (fun z ↦ C0 * (1 + k * z / D) / (1 + k * h / D)) _ 0 :=
    (((((hasDerivAt_id' _).const_mul k).div_const D).const_add 1).const_mul C0).div_const (1 + k * h / D)
  rw [hder.deriv]
  field_simp
  ring

/-- The diffusive oxygen flux into the silicon for the steady profile equals C0 divided by the sum of the reaction resistance 1/k and the diffusion resistance h/D. -/
theorem steady_flux_eq_series_resistance_formula (h D k C0 : ℝ) (hh : 0 < h) (hD : 0 < D) (hk : 0 < k) (hC0 : 0 < C0) :
    D * deriv (fun z ↦ C0 * (1 + k * z / D) / (1 + k * h / D)) 0 = C0 / (1 / k + h / D) := by
  have hder : HasDerivAt (fun z ↦ C0 * (1 + k * z / D) / (1 + k * h / D)) _ 0 :=
    (((((hasDerivAt_id' _).const_mul k).div_const D).const_add 1).const_mul C0).div_const (1 + k * h / D)
  rw [hder.deriv]
  field_simp

/-- As the film dries, the time derivative of the storage factor k/(D + k·hh) equals v times the square of that factor. -/
theorem deriv_storage_weight_of_drying_film (hi D k v t hh : ℝ) (hhi : 0 < hi) (hD : 0 < D) (hk : 0 < k) (hv : 0 < v) (ht : 0 < t)
    (hne : D + k * (hi - v * t) ≠ 0) (hne1 : D + k * hh ≠ 0) (ehh : hh = hi - v * t) :
    deriv (fun t ↦ k / (D + k * (hi - v * t))) t = v * (k / (D + k * hh)) ^ 2 := by
  subst ehh
  have hder : HasDerivAt (fun t ↦ k / (D + k * (hi - v * t))) _ t :=
    (hasDerivAt_const _ k).fun_div (((((hasDerivAt_id' _).const_mul v).const_sub hi).const_mul k).const_add D) hne
  rw [hder.deriv]
  field_simp
  ring

end OxygenSupplyToSiliconThroughA
